import Mathlib

/-!
# Ion-beam ripples: growth rate and temperature dependence

An ion beam sputters a solid surface and forms ripples, while thermal surface diffusion smooths them. For small slopes and long wavelengths, with the mean recession and sideways motion removed, the height h of a ripple with its wave vector along the horizontal projection of the beam (the x direction) obeys hₜ = −nv·hₓₓ − Kv·hₓₓₓₓ. Here nv > 0 is the magnitude of the negative sputtering coefficient of hₓₓ, Kv > 0 is the surface-diffusion coefficient, and k is the wave number. The amplitude growth rate is nv·k² − Kv·k⁴.

The diffusivity of the mobile surface atoms follows an Arrhenius law. With their density, the surface energy and the atomic volume held constant, Kv is proportional to exp(−Ev/Tv)/Tv, where Tv is the absolute temperature and Ev is the activation energy divided by Boltzmann's constant.
-/

open Real

namespace IonBeamRipplesGrowthRateAnd

/-- The ripple growth rate nv·k² − Kv·k⁴ equals nv²/(4·Kv) minus Kv times the square of k² − nv/(2·Kv). -/
theorem ripple_growth_rate_eq_completed_square (k nv Kv : ℝ) (hk : 0 < k) (hnv : 0 < nv) (hKv : 0 < Kv) :
    nv * k ^ 2 - Kv * k ^ 4 = nv ^ 2 / (4 * Kv) - Kv * (k ^ 2 - nv / (2 * Kv)) ^ 2 := by
  field_simp
  ring

/-- The derivative with respect to temperature of the logarithm of exp(−Ev/Tv)/Tv, the temperature-dependent factor of the surface-diffusion coefficient, is (Ev/Tv − 1)/Tv. -/
theorem deriv_log_surface_diffusion_temperature_factor (Tv Ev : ℝ) (hTv : 0 < Tv) (hEv : 0 < Ev) :
    deriv (fun Tv ↦ log (exp ((-Ev) / Tv) / Tv)) Tv = (Ev / Tv - 1) / Tv := by
  have hder : HasDerivAt (fun Tv ↦ log (exp ((-Ev) / Tv) / Tv)) _ Tv :=
    (((hasDerivAt_const _ (-Ev)).fun_div (hasDerivAt_id' _) (by positivity)).exp.fun_div (hasDerivAt_id' _) (by positivity)).log (by positivity)
  rw [hder.deriv]
  field_simp
  ring

end IonBeamRipplesGrowthRateAnd
